import Mathlib

/-!
# Hydrogen diffusion in a crystal with saturable traps

Hydrogen in a crystal is either mobile, with density cc, or held in traps of uniform density Nt. Each trap holds at most one atom, and trapped atoms, of density nocc, do not move. Per volume, traps capture at the rate k1·cc·(Nt − nocc) and release at the rate nu·nocc. Mobile and trapped hydrogen are in local equilibrium, with trapping constant Kt = k1/nu. The total hydrogen density is Ctot or Ct, slope is its derivative with respect to cc, and gs stands for Kt·(Ct − Nt) − 1.

The last theorem concerns steady capture of H⁺ by a negatively charged trap. Here x is the distance from the trap, and rr is the distance at which their unscreened Coulomb attraction has the energy −k_BT.
-/

open Real

namespace HydrogenDiffusionInACrystalWith

/-- At the trapped density Nt·K·cc/(1 + K·cc) with K = k1/nu, traps capture hydrogen as fast as they release it. -/
theorem capture_rate_eq_release_rate (cc Nt k1 nu nocc : ℝ) (hcc : 0 < cc) (hNt : 0 < Nt) (hk1 : 0 < k1) (hnu : 0 < nu)
    (enocc : nocc = Nt * (k1 / nu) * cc / (1 + k1 / nu * cc)) :
    k1 * cc * (Nt - nocc) = nu * nocc := by
  subst enocc
  field_simp
  ring

/-- The derivative of the total hydrogen density with respect to the mobile density is 1 + Kt·Nt/(1 + Kt·cc)². -/
theorem deriv_total_density_wrt_mobile_density (cc Kt Nt slope : ℝ) (hcc : 0 < cc) (hKt : 0 < Kt) (hNt : 0 < Nt)
    (eslope : slope = 1 + Kt * Nt / (1 + Kt * cc) ^ 2) :
    deriv (fun cc ↦ cc + Nt * Kt * cc / (1 + Kt * cc)) cc = slope := by
  subst eslope
  have hder : HasDerivAt (fun cc ↦ cc + Nt * Kt * cc / (1 + Kt * cc)) _ cc :=
    (hasDerivAt_id' _).fun_add (((hasDerivAt_id' _).const_mul (Nt * Kt)).fun_div (((hasDerivAt_id' _).const_mul Kt).const_add 1) (by positivity))
  rw [hder.deriv]
  ring

/-- The mobile fraction of the hydrogen is 1/(1 + Kt·Nt/(1 + Kt·cc)). -/
theorem mobile_fraction_of_total_hydrogen (cc Kt Nt Ctot : ℝ) (hcc : 0 < cc) (hKt : 0 < Kt) (hNt : 0 < Nt)
    (eCtot : Ctot = cc + Nt * Kt * cc / (1 + Kt * cc)) :
    cc / Ctot = 1 / (1 + Kt * Nt / (1 + Kt * cc)) := by
  subst eCtot
  field_simp

/-- The mobile density, written as a function of the total density Ct, has the derivative (1 + (gs + 2)/√(gs² + 4·Kt·Ct))/2 with respect to Ct. -/
theorem deriv_mobile_density_wrt_total_density (Kt Nt Ct gs : ℝ) (hKt : 0 < Kt) (hNt : 0 < Nt) (hCt : 0 < Ct)
    (hne : √(gs ^ 2 + 4 * Kt * Ct) ≠ 0) (egs : gs = Kt * (Ct - Nt) - 1) :
    deriv (fun Ct ↦ (Kt * (Ct - Nt) - 1 + √((Kt * (Ct - Nt) - 1) ^ 2 + 4 * Kt * Ct)) / (2 * Kt)) Ct = (1 + (gs + 2) / √(gs ^ 2 + 4 * Kt * Ct)) / 2 := by
  subst egs
  have hder : HasDerivAt (fun Ct ↦ (Kt * (Ct - Nt) - 1 + √((Kt * (Ct - Nt) - 1) ^ 2 + 4 * Kt * Ct)) / (2 * Kt)) _ Ct :=
    (((((hasDerivAt_id' _).sub_const Nt).const_mul Kt).sub_const 1).fun_add (((((((hasDerivAt_id' _).sub_const Nt).const_mul Kt).sub_const 1).fun_pow 2).fun_add ((hasDerivAt_id' _).const_mul (4 * Kt))).sqrt (by positivity))).div_const (2 * Kt)
  rw [hder.deriv]
  field_simp
  ring

/-- The function exp(−rr/x)/rr has the derivative exp(−rr/x)/x² with respect to the distance x, which is the radial integrand for steady capture by the Coulomb attraction. -/
theorem antiderivative_for_steady_coulomb_capture (x rr : ℝ) (hx : 0 < x) (hrr : 0 < rr) :
    deriv (fun x ↦ exp ((-rr) / x) / rr) x = exp ((-rr) / x) / x ^ 2 := by
  have hder : HasDerivAt (fun x ↦ exp ((-rr) / x) / rr) _ x :=
    ((hasDerivAt_const _ (-rr)).fun_div (hasDerivAt_id' _) (by positivity)).exp.div_const rr
  rw [hder.deriv]
  field_simp
  ring

end HydrogenDiffusionInACrystalWith
